import Mathlib

/-!
# Fraction of adatoms descending a step during step-flow growth

A vicinal surface grows by step flow under a deposition flux F. Adatoms neither desorb nor nucleate islands, and diffuse quasi-statically with coefficient D. At distance ξ from the ascending step, where fast attachment fixes the density at c_s, the adatom density is c = c_s + (F/D)(αξ − ξ²/2). At the descending edge, ξ = ℓ, an extra barrier ΔE imposes −D dc/dξ = (D/ℓ_E)(c − c_s), with ℓ_E = s₀ exp(ΔE/(k_B T)), hop length s₀ and temperature T. Per unit step length, the ascending step receives Fα of the total Fℓ deposited on the terrace.

In the theorems, ws is the perpendicular terrace width ℓ, es is the barrier length ℓ_E, both positive, and al is the length α in the density profile.
-/

open Real

namespace FractionOfAdatomsDescendingAStep

/-- For α = (ℓ + ℓ²/(2ℓ_E))/(1 + ℓ/ℓ_E), one has ℓ − α = (αℓ − ℓ²/2)/ℓ_E. This is the condition at the descending edge, with the density profile inserted and divided by F. -/
theorem density_profile_satisfies_descending_edge_condition (ws es al : ℝ) (hws : 0 < ws) (hes : 0 < es)
    (eal : al = (ws + ws ^ 2 / (2 * es)) / (1 + ws / es)) :
    ws - al = (al * ws - ws ^ 2 / 2) / es := by
  subst eal
  field_simp
  ring

/-- For α = (ℓ + ℓ²/(2ℓ_E))/(1 + ℓ/ℓ_E), the fraction 1 − α/ℓ of adatoms that descend the step equals ℓ/(2(ℓ + ℓ_E)). -/
theorem descending_fraction_from_terrace_width_and_barrier_length (ws es al : ℝ) (hws : 0 < ws) (hes : 0 < es)
    (eal : al = (ws + ws ^ 2 / (2 * es)) / (1 + ws / es)) :
    1 - al / ws = ws / (2 * (ws + es)) := by
  subst eal
  field_simp
  ring

end FractionOfAdatomsDescendingAStep
